import Mathlib

/-!
# Electron flux into the back contact of a germanium diode, by diffusion and by reflection

Excess electrons diffuse steadily through the field-free p-type base of a germanium diode from x = 0 to a contact at x = ww, with diffusion coefficient dd and diffusion length ll. The contact draws a flux of ss times the excess density; sn = ss·ll/dd, and vel is the closed form for flux per excess density at x = 0.

Alternatively, electrons are turned back with probability sig and recombine with probability kap per unit length. Base layers on a contact have reflectance rr for excess flux; ric is its rate of change with thickness, ee an added thickness, and yr = (1 − rr)/(1 + rr).

At a high-low junction, rr belongs to the p⁺ layer with its metal. A fraction t of electrons crosses the barrier into it, all cross back, and rt is the total reflectance. One-way electrons have mean velocity 2·vv.
-/

open Real

namespace ElectronFluxIntoTheBackContact

/-- For the excess-electron profile scaled to 1 at x = 0, the diffusion flux at the contact equals ss times the excess density there. -/
theorem density_profile_satisfies_contact_condition (ww ll dd ss : ℝ) (hww : 0 < ww) (hll : 0 < ll) (hdd : 0 < dd) (hss : 0 < ss) :
    (-dd) * deriv (fun x ↦ (cosh ((ww - x) / ll) + ss * ll / dd * sinh ((ww - x) / ll)) / (cosh (ww / ll) + ss * ll / dd * sinh (ww / ll))) ww = ss * ((cosh ((ww - ww) / ll) + ss * ll / dd * sinh ((ww - ww) / ll)) / (cosh (ww / ll) + ss * ll / dd * sinh (ww / ll))) := by
  have hder : HasDerivAt (fun x ↦ (cosh ((ww - x) / ll) + ss * ll / dd * sinh ((ww - x) / ll)) / (cosh (ww / ll) + ss * ll / dd * sinh (ww / ll))) _ ww :=
    ((((hasDerivAt_id' _).const_sub ww).div_const ll).cosh.fun_add ((((hasDerivAt_id' _).const_sub ww).div_const ll).sinh.const_mul (ss * ll / dd))).div_const (cosh (ww / ll) + ss * ll / dd * sinh (ww / ll))
  rw [hder.deriv]
  simp only [Real.sinh_eq, Real.cosh_eq, Real.tanh_eq_sinh_div_cosh]
  field_simp
  ring

/-- For the same scaled profile, the diffusion flux at x = 0 equals vel, the closed form in the base thickness, the diffusion length and the contact parameter sn. -/
theorem flux_per_excess_density_at_depletion_edge (ww ll dd ss sn vel : ℝ) (hww : 0 < ww) (hll : 0 < ll) (hdd : 0 < dd) (hss : 0 < ss)
    (esn : sn = ss * ll / dd)
    (evel : vel = dd / ll * (sn * cosh (ww / ll) + sinh (ww / ll)) / (sn * sinh (ww / ll) + cosh (ww / ll))) :
    (-dd) * deriv (fun x ↦ (cosh ((ww - x) / ll) + ss * ll / dd * sinh ((ww - x) / ll)) / (cosh (ww / ll) + ss * ll / dd * sinh (ww / ll))) 0 = vel := by
  subst evel esn
  have hder : HasDerivAt (fun x ↦ (cosh ((ww - x) / ll) + ss * ll / dd * sinh ((ww - x) / ll)) / (cosh (ww / ll) + ss * ll / dd * sinh (ww / ll))) _ 0 :=
    ((((hasDerivAt_id' _).const_sub ww).div_const ll).cosh.fun_add ((((hasDerivAt_id' _).const_sub ww).div_const ll).sinh.const_mul (ss * ll / dd))).div_const (cosh (ww / ll) + ss * ll / dd * sinh (ww / ll))
  rw [hder.deriv]
  ring

/-- The reflectance of a stack with a layer of thickness ee in front has, at ee = 0, the derivative sig − 2(kap + sig)·rr + sig·rr² with respect to ee. -/
theorem reflectance_change_with_added_layer (kap sig rr ric : ℝ) (hkap : 0 < kap) (hsig : 0 < sig) (hrr : 0 < rr)
    (hne : 1 - sig * 0 * rr ≠ 0) (eric : ric = sig - 2 * (kap + sig) * rr + sig * rr ^ 2) :
    deriv (fun ee ↦ sig * ee + (1 - (kap + sig) * ee) ^ 2 * rr / (1 - sig * ee * rr)) 0 = ric := by
  subst eric
  have hder : HasDerivAt (fun ee ↦ sig * ee + (1 - (kap + sig) * ee) ^ 2 * rr / (1 - sig * ee * rr)) _ 0 :=
    ((hasDerivAt_id' _).const_mul sig).fun_add ((((((hasDerivAt_id' _).const_mul (kap + sig)).const_sub 1).fun_pow 2).mul_const rr).fun_div ((((hasDerivAt_id' _).const_mul sig).mul_const rr).const_sub 1) (by positivity))
  rw [hder.deriv]
  ring

/-- The derivative of (1 − rr)/(1 + rr) with respect to rr, multiplied by the rate ric, equals kap − (kap + 2·sig)·yr². -/
theorem reflectance_rate_converted_to_velocity_ratio (kap sig rr ric yr : ℝ) (hkap : 0 < kap) (hsig : 0 < sig) (hrr : 0 < rr)
    (eric : ric = sig - 2 * (kap + sig) * rr + sig * rr ^ 2) (eyr : yr = (1 - rr) / (1 + rr)) :
    deriv (fun rr ↦ (1 - rr) / (1 + rr)) rr * ric = kap - (kap + 2 * sig) * yr ^ 2 := by
  subst eyr eric
  have hder : HasDerivAt (fun rr ↦ (1 - rr) / (1 + rr)) _ rr :=
    ((hasDerivAt_id' _).const_sub 1).fun_div ((hasDerivAt_id' _).const_add 1) (by positivity)
  rw [hder.deriv]
  field_simp
  ring

/-- With total reflectance rt = 1 − t·(1 − rr), the flux per excess density at the high-low junction, 2·vv·(1 − rt)/(1 + rt), equals t times the p⁺ layer's value 2·vv·yr, divided by 1 + (1 − t)·yr. -/
theorem high_low_junction_velocity_from_reflectance (vv rr t rt yr : ℝ) (hvv : 0 < vv) (hrr : 0 < rr) (ht : 0 < t) (hne : 1 + rt ≠ 0)
    (hne1 : 1 + (1 - t) * yr ≠ 0) (ert : rt = 1 - t * (1 - rr))
    (eyr : yr = (1 - rr) / (1 + rr)) :
    2 * vv * (1 - rt) / (1 + rt) = t * 2 * vv * yr / (1 + (1 - t) * yr) := by
  subst eyr ert
  grind

end ElectronFluxIntoTheBackContact
